import Mathlib

/-!
# Spatial transfer function of a cooled die

A laterally unbounded die of thickness tt and uniform conductivity kk conducts heat steadily, without internal sources. A flux qq·cos(ss·x), with lateral wavenumber ss, enters its top face (depth z = 0). At the base (z = tt), a joint passes a flux of hh times the temperature rise to an isothermal carrier. The rise is θ(z)·cos(ss·x), with amplitude

θ(z) = qq·[kk·ss·cosh(ss·(tt−z)) + hh·sinh(ss·(tt−z))] / (kk·ss·[kk·ss·sinh(ss·tt) + hh·cosh(ss·tt)]).

Gs is the transfer function, surface temperature amplitude per flux amplitude; its closed form enters as a hypothesis. B = hh·tt/kk is the Biot number, and lam is the dimensionless wavenumber in cos(lam·z/tt). The zeros of Dl = lam·sin(lam) − B·cos(lam) select the depth modes. Pl = lam·cos(lam) + B·sin(lam) is the numerator of the function Pl/Dl used to sum these modes by residues. The quantities kk, hh, tt, ss, qq, B and lam are positive.
-/

open Real

namespace SpatialTransferFunctionOfACooled

/-- At the base, the conducted flux amplitude −kk·θ′(tt) equals the flux amplitude hh·θ(tt) passed by the joint. -/
theorem profile_satisfies_joint_condition (kk hh tt ss qq : ℝ) (hkk : 0 < kk) (hhh : 0 < hh) (htt : 0 < tt) (hss : 0 < ss)
    (hqq : 0 < qq) :
    (-kk) * deriv (fun z ↦ qq * (kk * ss * cosh (ss * (tt - z)) + hh * sinh (ss * (tt - z))) / (kk * ss * (kk * ss * sinh (ss * tt) + hh * cosh (ss * tt)))) tt = hh * (qq * (kk * ss * cosh (ss * (tt - tt)) + hh * sinh (ss * (tt - tt))) / (kk * ss * (kk * ss * sinh (ss * tt) + hh * cosh (ss * tt)))) := by
  have hder : HasDerivAt (fun z ↦ qq * (kk * ss * cosh (ss * (tt - z)) + hh * sinh (ss * (tt - z))) / (kk * ss * (kk * ss * sinh (ss * tt) + hh * cosh (ss * tt)))) _ tt :=
    ((((((hasDerivAt_id' _).const_sub tt).const_mul ss).cosh.const_mul (kk * ss)).fun_add ((((hasDerivAt_id' _).const_sub tt).const_mul ss).sinh.const_mul hh)).const_mul qq).div_const (kk * ss * (kk * ss * sinh (ss * tt) + hh * cosh (ss * tt)))
  rw [hder.deriv]
  simp
  ring

/-- At the top face, the conducted flux amplitude −kk·θ′(0) equals the applied flux amplitude qq. -/
theorem profile_satisfies_top_flux_condition (kk hh tt ss qq : ℝ) (hkk : 0 < kk) (hhh : 0 < hh) (htt : 0 < tt) (hss : 0 < ss)
    (hqq : 0 < qq) :
    (-kk) * deriv (fun z ↦ qq * (kk * ss * cosh (ss * (tt - z)) + hh * sinh (ss * (tt - z))) / (kk * ss * (kk * ss * sinh (ss * tt) + hh * cosh (ss * tt)))) 0 = qq := by
  have hder : HasDerivAt (fun z ↦ qq * (kk * ss * cosh (ss * (tt - z)) + hh * sinh (ss * (tt - z))) / (kk * ss * (kk * ss * sinh (ss * tt) + hh * cosh (ss * tt)))) _ 0 :=
    ((((((hasDerivAt_id' _).const_sub tt).const_mul ss).cosh.const_mul (kk * ss)).fun_add ((((hasDerivAt_id' _).const_sub tt).const_mul ss).sinh.const_mul hh)).const_mul qq).div_const (kk * ss * (kk * ss * sinh (ss * tt) + hh * cosh (ss * tt)))
  rw [hder.deriv]
  field_simp
  ring

/-- The temperature amplitude θ(0) at the top face equals the applied flux amplitude qq times the transfer function Gs. -/
theorem surface_amplitude_eq_flux_mul_transfer_function (kk hh tt ss qq Gs : ℝ) (hkk : 0 < kk) (hhh : 0 < hh) (htt : 0 < tt) (hss : 0 < ss)
    (hqq : 0 < qq)
    (eGs : Gs = (kk * ss + hh * tanh (ss * tt)) / (kk * ss * (hh + kk * ss * tanh (ss * tt)))) :
    qq * (kk * ss * cosh (ss * (tt - 0)) + hh * sinh (ss * (tt - 0))) / (kk * ss * (kk * ss * sinh (ss * tt) + hh * cosh (ss * tt))) = qq * Gs := by
  subst eGs
  simp only [Real.sinh_eq, Real.cosh_eq, Real.tanh_eq_sinh_div_cosh]
  field_simp
  ring

/-- In terms of the joint resistance 1/hh, the transfer function is Gs = [1/hh + tanh(ss·tt)/(kk·ss)] / [1 + kk·ss·(1/hh)·tanh(ss·tt)]. -/
theorem transfer_function_in_terms_of_joint_resistance (kk hh tt ss Gs : ℝ) (hkk : 0 < kk) (hhh : 0 < hh) (htt : 0 < tt) (hss : 0 < ss)
    (eGs : Gs = (kk * ss + hh * tanh (ss * tt)) / (kk * ss * (hh + kk * ss * tanh (ss * tt)))) :
    (1 / hh + tanh (ss * tt) / (kk * ss)) / (1 + kk * ss * (1 / hh) * tanh (ss * tt)) = Gs := by
  subst eGs
  field_simp

/-- At the wavenumber ss = hh/kk, the closed form of the transfer function equals the joint resistance 1/hh, which is 1/(kk·ss) there, for any thickness. -/
theorem transfer_function_eq_joint_resistance_at_crossover (kk hh tt : ℝ) (hkk : 0 < kk) (hhh : 0 < hh) (htt : 0 < tt) :
    (kk * (hh / kk) + hh * tanh (hh / kk * tt)) / (kk * (hh / kk) * (hh + kk * (hh / kk) * tanh (hh / kk * tt))) = 1 / hh := by
  rw [Real.tanh_eq_sinh_div_cosh]
  field_simp

/-- The characteristic function lam·sin(lam) − B·cos(lam) of the depth modes has the derivative (1 + B)·sin(lam) + lam·cos(lam) with respect to lam. -/
theorem deriv_depth_mode_characteristic_function (B lam : ℝ) (hB : 0 < B) (hlam : 0 < lam) :
    deriv (fun lam ↦ lam * sin lam - B * cos lam) lam = (1 + B) * sin lam + lam * cos lam := by
  have hder : HasDerivAt (fun lam ↦ lam * sin lam - B * cos lam) _ lam :=
    ((hasDerivAt_id' _).fun_mul (hasDerivAt_id' _).sin).fun_sub ((hasDerivAt_id' _).cos.const_mul B)
  rw [hder.deriv]
  ring

/-- For real positive lam at which sin(lam) and both denominators are nonzero, Pl/Dl equals (cot(lam) + B/lam) / (1 − (B/lam)·cot(lam)). -/
theorem mode_summing_function_cotangent_form (B lam Dl Pl : ℝ) (hB : 0 < B) (hlam : 0 < lam) (hne : Dl ≠ 0)
    (hne1 : 1 - B / lam * cos lam / sin lam ≠ 0) (hne2 : sin lam ≠ 0)
    (eDl : Dl = lam * sin lam - B * cos lam) (ePl : Pl = lam * cos lam + B * sin lam) :
    Pl / Dl = (cos lam / sin lam + B / lam) / (1 - B / lam * cos lam / sin lam) := by
  subst ePl eDl
  field_simp

/-- With the reduced wavenumber u = ss·tt and the Biot number B = hh·tt/kk, the die resistance tt/kk times (u + B·tanh(u)) / (u·(B + u·tanh(u))) equals the transfer function Gs. -/
theorem transfer_function_in_terms_of_biot_number (kk hh tt ss Gs : ℝ) (hkk : 0 < kk) (hhh : 0 < hh) (htt : 0 < tt) (hss : 0 < ss)
    (eGs : Gs = (kk * ss + hh * tanh (ss * tt)) / (kk * ss * (hh + kk * ss * tanh (ss * tt)))) :
    tt / kk * ((ss * tt + hh * tt / kk * tanh (ss * tt)) / (ss * tt * (hh * tt / kk + ss * tt * tanh (ss * tt)))) = Gs := by
  subst eGs
  field_simp

end SpatialTransferFunctionOfACooled
